import Mathlib

/-!
# Travelling current filament with self-heating

A current filament of width W travels at constant speed v in the +x direction along a strip in a semiconductor device, with its front at x = v·t at time t. The ground ahead starts cold, and temperatures are counted as rises above that start. Each wall of the filament moves towards the currentless side at M times the excess of the voltage over a coexistence voltage, which increases by B per kelvin of temperature rise at the wall. Without heat conduction, P is the constant electrical power per area heating the filament, K the heat capacity per area, and vs the steady speed. In conduction_profile_front_condition, heat also flows along the strip with thermal diffusivity D; there P is the power per area divided by the heat capacity per area, and x is the position relative to the front.
-/

open Real

namespace TravellingCurrentFilamentWithSelfHeating

/-- For the temperature rise -P(x - v·t)/(K·v), the heat capacity per area times the rate of change in time at a fixed position equals the power per area P. -/
theorem linear_profile_satisfies_heat_balance (P K v x t : ℝ) (hP : 0 < P) (hK : 0 < K) (hv : 0 < v) (hx : 0 < x) (ht : 0 < t) :
    K * deriv (fun t ↦ (-P) * (x - v * t) / (K * v)) t = P := by
  have hder : HasDerivAt (fun t ↦ (-P) * (x - v * t) / (K * v)) _ t :=
    ((((hasDerivAt_id' _).const_mul v).const_sub x).const_mul (-P)).div_const (K * v)
  rw [hder.deriv]
  field_simp

/-- At the back wall, a distance W behind the front, the linear temperature profile has the value P·W/(K·v). -/
theorem temperature_rise_at_back_wall (P K W v t : ℝ) (hP : 0 < P) (hK : 0 < K) (hW : 0 < W) (hv : 0 < v) (ht : 0 < t) :
    (-P) * (v * t - W - v * t) / (K * v) = P * W / (K * v) := by
  ring

/-- The speed vs = √(M·B·P·W/(2K)) fulfils the condition that twice the speed equals M·B times the temperature rise P·W/(K·vs) at the back wall. -/
theorem steady_speed_satisfies_wall_condition (P K W M B vs : ℝ) (hP : 0 < P) (hK : 0 < K) (hW : 0 < W) (hM : 0 < M) (hB : 0 < B)
    (evs : vs = √(M * B * P * W / (2 * K))) :
    2 * vs = M * B * P * W / (K * vs) := by
  subst evs
  grind

/-- At the front, the slope of the temperature profile inside the filament equals -v/D times the temperature rise there. -/
theorem conduction_profile_front_condition (P W v D : ℝ) (hP : 0 < P) (hW : 0 < W) (hv : 0 < v) (hD : 0 < D) :
    deriv (fun x ↦ P * D / v ^ 2 - P * x / v - P * D / v ^ 2 * exp ((-v) * (x + W) / D)) 0 = (-v) / D * (P * D / v ^ 2 - P * 0 / v - P * D / v ^ 2 * exp ((-v) * (0 + W) / D)) := by
  have hder : HasDerivAt (fun x ↦ P * D / v ^ 2 - P * x / v - P * D / v ^ 2 * exp ((-v) * (x + W) / D)) _ 0 :=
    ((((hasDerivAt_id' _).const_mul P).div_const v).const_sub (P * D / v ^ 2)).fun_sub (((((hasDerivAt_id' _).add_const W).const_mul (-v)).div_const D).exp.const_mul (P * D / v ^ 2))
  rw [hder.deriv]
  field_simp
  ring

end TravellingCurrentFilamentWithSelfHeating
